import Mathlib

/-!
# Rotational g factor, magnetisability and electric moments of a harmonic model molecule

Atomic units are used. A rigid linear frame, with centre of mass at z = 0, carries a charge +1 at z = b. One electron occupies the ground state of a harmonic well centred at z = d, with angular frequencies p across the axis and q along it. Thus ⟨x²⟩ = ⟨y²⟩ = 1/(2p), ⟨z²⟩ = d² + 1/(2q), and the dipole moment is μ = b − d.

Ssym is the paramagnetic sum Σ|⟨n|Lₓ|0⟩|²/(Eₙ − E₀) over excited states; its value d²/2 + (q − p)²/[4pq(p + q)] is a premise. Gsym = b² − 2·Ssym is gI/mₚ: rotational g factor times moment of inertia over proton mass. The magnetisabilities are taken as ξ⊥ = −⟨y² + z²⟩/4 + Ssym/2 and ξ∥ = −1/(4p). Isotopic substitution moves the centre of mass to z = a. The parameters p, q, b, d, a are positive.
-/

open Real

namespace RotationalGFactorMagnetisabilityAndElectric

/-- The diamagnetic term −⟨y² + z²⟩/4 and the paramagnetic term Ssym/2 of the model add up to ξ⊥ = −1/[2(p + q)], which does not depend on the position d of the well. -/
theorem perpendicular_magnetisability_closed_form (p q d Ssym : ℝ) (hp : 0 < p) (hq : 0 < q) (hd : 0 < d)
    (eSsym : Ssym = d ^ 2 / 2 + (q - p) ^ 2 / (4 * p * q * (p + q))) :
    (-(1 / (2 * p) + d ^ 2 + 1 / (2 * q))) / 4 + Ssym / 2 = (-1) / (2 * (p + q)) := by
  subst eSsym
  field_simp
  ring

/-- With the model's closed forms for the magnetisabilities, Gsym − 4(ξ∥ − ξ⊥) equals b² − d² − (1/q − 1/p)/2, which is its quadrupole moment b² − ⟨z² − x²⟩ about the centre of mass. -/
theorem quadrupole_moment_from_g_factor_and_magnetisability_anisotropy (p q b d Ssym Gsym : ℝ) (hp : 0 < p) (hq : 0 < q) (hb : 0 < b) (hd : 0 < d)
    (eSsym : Ssym = d ^ 2 / 2 + (q - p) ^ 2 / (4 * p * q * (p + q)))
    (eGsym : Gsym = b ^ 2 - 2 * Ssym) :
    Gsym - 4 * ((-1) / (4 * p) + 1 / (2 * (p + q))) = b ^ 2 - d ^ 2 - (1 / q - 1 / p) / 2 := by
  subst eGsym eSsym
  field_simp
  ring

end RotationalGFactorMagnetisabilityAndElectric
